import Mathlib

/-!
# The Rayleigh piston: elastic collisions and the cubic drag term

A rigid piston of mass Ms moves along its normal in a classical ideal gas of molecules of mass ms at temperature T. Collisions are instantaneous and elastic, and all velocities are normal components. Va and va are the velocities of piston and molecule before a collision, Vp and vp those after it. The piston's velocity jumps by cs·(va − Va), where cs = 2·ms/(Ms + ms), and the relative velocity reverses. A jump from Va to a given piston velocity Vb thus needs an incoming molecule of velocity Va + (Vb − Va)/cs.

Further, x is the piston's velocity in units of √(k_B·T/Ms), ep = √(ms/Ms) is the square root of the mass ratio, and Hx = x³ − 3x. With time in units of the inverse linear damping rate, the piston's mean scaled acceleration through order ep² is taken as −x − ep²·x³/6.
-/

open Real

namespace TheRayleighPistonElasticCollisionsAnd

/-- If the piston's velocity jumps by cs·(va − Va) and the relative velocity reverses, the total momentum of piston and molecule is unchanged. -/
theorem collision_conserves_momentum (Va va ms Ms cs Vp vp : ℝ) (hms : 0 < ms) (hMs : 0 < Ms) (ecs : cs = 2 * ms / (Ms + ms))
    (eVp : Vp = Va + cs * (va - Va)) (evp : vp = Vp - (va - Va)) :
    Ms * Vp + ms * vp = Ms * Va + ms * va := by
  subst evp eVp ecs
  field_simp
  ring

/-- If the piston's velocity jumps by cs·(va − Va) and the relative velocity reverses, the total kinetic energy of the normal motion of piston and molecule is unchanged. -/
theorem collision_conserves_kinetic_energy (Va va ms Ms cs Vp vp : ℝ) (hms : 0 < ms) (hMs : 0 < Ms) (ecs : cs = 2 * ms / (Ms + ms))
    (eVp : Vp = Va + cs * (va - Va)) (evp : vp = Vp - (va - Va)) :
    Ms * Vp ^ 2 + ms * vp ^ 2 = Ms * Va ^ 2 + ms * va ^ 2 := by
  subst evp eVp ecs
  field_simp
  ring

/-- A piston at Va and the molecule needed for the jump to Vb have the same total kinetic energy of normal motion as a piston at Vb and the molecule needed for the reverse jump to Va. -/
theorem forward_and_reverse_jumps_have_equal_incoming_energy (Va Vb ms Ms cs : ℝ) (hms : 0 < ms) (hMs : 0 < Ms) (ecs : cs = 2 * ms / (Ms + ms)) :
    Ms * Va ^ 2 + ms * (Va + (Vb - Va) / cs) ^ 2 = Ms * Vb ^ 2 + ms * (Vb + (Va - Vb) / cs) ^ 2 := by
  subst ecs
  field_simp
  ring

/-- The scaled mean acceleration −x − ep²·x³/6 equals the linear term −(1 + ep²/2)·x plus the term −ep²·Hx/6, where Hx is the Hermite polynomial x³ − 3x. -/
theorem cubic_drag_splits_into_linear_and_hermite_terms (x ep Hx : ℝ) (hep : 0 < ep) (eHx : Hx = x ^ 3 - 3 * x) :
    (-x) - ep ^ 2 * x ^ 3 / 6 = (-(1 + ep ^ 2 / 2)) * x - ep ^ 2 * Hx / 6 := by
  subst eHx
  ring

end TheRayleighPistonElasticCollisionsAnd
